import Mathlib

/-!
# Fundamental power of a three-path mixer for small centre-path errors

A mixer multiplies one input signal by three square waves that switch between +1 and −1, and adds the weighted products. The two outer square waves have equal weights and local-oscillator phases −π/4 and +π/4. The centre one has √2·(1 + a) times the outer weight and leads phase zero by p, in radians. The sum acts as one effective waveform. The squared magnitude of its fundamental Fourier coefficient, divided by that of the outer pair's contribution alone, is (2 + a)² − 4(1 + a) sin²(p/2).

In the theorems, both errors scale with a common parameter eps: the relative gain error is a = eps·u and the phase error is p = eps·v, with u and v fixed.
-/

open Real

namespace FundamentalPowerOfAThreePath

/-- With no gain error and no phase error, the squared magnitude of the fundamental, relative to that of the outer pair alone, is 4. -/
theorem fundamental_power_at_zero_error (u v : ℝ) :
    (2 + 0 * u) ^ 2 - 4 * (1 + 0 * u) * (sin (0 * v / 2)) ^ 2 = 4 := by
  norm_num

/-- The derivative of the relative squared magnitude of the fundamental with respect to the common error scale eps, taken at eps = 0, is 4u. -/
theorem deriv_fundamental_power_at_zero_error (u v : ℝ) :
    deriv (fun eps ↦ (2 + eps * u) ^ 2 - 4 * (1 + eps * u) * (sin (eps * v / 2)) ^ 2) 0 = 4 * u := by
  have hder : HasDerivAt (fun eps ↦ (2 + eps * u) ^ 2 - 4 * (1 + eps * u) * (sin (eps * v / 2)) ^ 2) _ 0 :=
    ((((hasDerivAt_id' _).mul_const u).const_add 2).fun_pow 2).fun_sub (((((hasDerivAt_id' _).mul_const u).const_add 1).const_mul 4).fun_mul ((((hasDerivAt_id' _).mul_const v).div_const 2).sin.fun_pow 2))
  rw [hder.deriv]
  norm_num

end FundamentalPowerOfAThreePath
